import Mathlib

/-!
# Inverse Compton scattering: identities for the scattered photon energy and the Thomson cross section

A free electron of mass ms, speed b and Lorentz factor g scatters a photon of laboratory energy w (ħ = c = 1). Premises are Doppler shifts, Compton's formula, four-momentum conservation, the Lorentz force and Larmor's formula. With Doppler factor Dp = g(1+b), the electron's energy E and momentum p satisfy E+p = ms·Dp and E−p = ms/Dp. In its initial rest frame, mi and mo are the incoming and outgoing photon's direction cosines along the electron's laboratory motion, and cs is the scattering-angle cosine. qq is the magnitude of the total laboratory three-momentum; dd is the total energy Q₀ minus qq. For a plane wave along z, (Ex, Ey, 0) is the electric field ℰ, the magnetic field is B = ẑ×ℰ, and (vx, vy, vz) is the electron's velocity v. al is the fine-structure constant, with e² = 4π·al.
-/

open Real

namespace InverseComptonScatteringIdentitiesForThe

/-- For a head-on photon scattered straight back, the energy w multiplied by two Doppler factors Dp and the recoil factor 1/(1 + 2·Dp·w/ms) equals w(E + p)/(E − p + 2w). -/
theorem head_on_backscatter_energy_two_forms (Dp w ms : ℝ) (hDp : 0 < Dp) (hw : 0 < w) (hms : 0 < ms) :
    Dp * (Dp * w) / (1 + 2 * Dp * w / ms) = w * (ms * Dp) / (ms / Dp + 2 * w) := by
  field_simp

/-- Boosting to the rest frame, applying Compton's formula and boosting back gives the scattered energy (E + p·mo)/((E + p·mi)/w + 1 − cs), with E = g·ms and p = g·b·ms. This is stated for positive values of all variables, including the three cosines, and nonzero denominators. -/
theorem oblique_scattered_energy_from_boosts_and_recoil (w ms g b mi mo cs : ℝ) (hw : 0 < w) (hms : 0 < ms) (hg : 0 < g) (hb : 0 < b)
    (hmi : 0 < mi) (hmo : 0 < mo) (hcs : 0 < cs)
    (hne : 1 + w / (g * (1 + b * mi)) / ms * (1 - cs) ≠ 0)
    (hne1 : (g * ms + g * b * ms * mi) / w + 1 - cs ≠ 0) :
    g * (1 + b * mo) * (w / (g * (1 + b * mi))) / (1 + w / (g * (1 + b * mi)) / ms * (1 - cs)) = (g * ms + g * b * ms * mo) / ((g * ms + g * b * ms * mi) / w + 1 - cs) := by
  field_simp
  ring

/-- With d = ms/Dp + 2w, the electron momentum p = ms(Dp − 1/Dp)/2 minus the incident photon energy w and the head-on backscattered energy w·ms·Dp/d equals (ms² − d²)/(2d). -/
theorem momentum_minus_incident_and_backscattered_energy (Dp w ms : ℝ) (hDp : 0 < Dp) (hw : 0 < w) (hms : 0 < ms) :
    ms * (Dp - 1 / Dp) / 2 - w - w * ms * Dp / (ms / Dp + 2 * w) = (ms ^ 2 - (ms / Dp + 2 * w) ^ 2) / (2 * (ms / Dp + 2 * w)) := by
  field_simp
  ring

/-- For a photon leaving along the total momentum, the mass-shell expression for its energy, (Q₀² − qq² − ms²)/(2·dd) with Q₀ = qq + dd, equals (Q₀ + qq)/2 − ms²/(2·dd). -/
theorem photon_energy_along_total_momentum_two_forms (ms qq dd : ℝ) (hms : 0 < ms) (hqq : 0 < qq) (hdd : 0 < dd) :
    ((qq + dd) ^ 2 - qq ^ 2 - ms ^ 2) / (2 * dd) = (2 * qq + dd) / 2 - ms ^ 2 / (2 * dd) := by
  field_simp
  ring

/-- For a plane wave along z, where ℰ + v×B has components ((1 − vz)Ex, (1 − vz)Ey, v·ℰ), the combination (ℰ + v×B)² − (v·ℰ)² equals (Ex² + Ey²)(1 − vz)². It thus depends on the electric field only through its magnitude. -/
theorem plane_wave_larmor_factor_independent_of_polarisation (vx vy vz Ex Ey : ℝ) :
    (Ex - vz * Ex) ^ 2 + (Ey - vz * Ey) ^ 2 + (vx * Ex + vy * Ey) ^ 2 - (vx * Ex + vy * Ey) ^ 2 = (Ex ^ 2 + Ey ^ 2) * (1 - vz) ^ 2 := by
  ring

/-- With e² = 4π·al, the prefactor e⁴/(6π·ms²) of the radiated four-momentum equals the Thomson cross section 8π·al²/(3·ms²). -/
theorem larmor_prefactor_eq_thomson_cross_section (ms al : ℝ) (hms : 0 < ms) (hal : 0 < al) :
    (4 * π * al) ^ 2 / (6 * π * ms ^ 2) = 8 * π * al ^ 2 / (3 * ms ^ 2) := by
  field_simp
  ring

end InverseComptonScatteringIdentitiesForThe
